import Mathlib

/-!
# Gerade–ungerade mixing in HD⁺ and the H⁺ + D charge transfer threshold

HD⁺ is treated as three non-relativistic Coulomb charges in atomic units, with the electron restricted to the 1sσg and 2pσu states at large internuclear distance L. The proton and deuteron masses, in electron masses, are ma and mb.

Near the internuclear axis, at distance s from the proton, the proton's 1s orbital is multiplied by the tail factor ftail = L/(L − s)·exp(−s/L), caused by the deuteron's field. This tail gives the leading-order splitting of the two states, DL = (4/e)·L·exp(−L). The unequal masses couple the states through the matrix element ds/2, taken at infinite separation, where ds = (1/ma − 1/mb)/2. The mixing angle is θ = arctan(ds/DL)/2.

The threshold of H⁺ + D(1s) → H(1s) + D⁺ is the difference of the atomic ground-state energies. The variable t is the kinetic energy of a proton striking a deuterium atom at rest.
-/

open Real

namespace GeradeUngeradeMixingInHdAnd

/-- The logarithmic derivative of the tail factor L/(L − s)·exp(−s/L) with respect to the distance s from the proton is 1/(L − s) − 1/L. -/
theorem tail_factor_log_derivative (s L ftail : ℝ) (hs : 0 < s) (hL : 0 < L) (hne : L - s ≠ 0) (hne1 : ftail ≠ 0)
    (eftail : ftail = L / (L - s) * exp ((-s) / L)) :
    deriv (fun s ↦ L / (L - s) * exp ((-s) / L)) s / ftail = 1 / (L - s) - 1 / L := by
  subst eftail
  have hder : HasDerivAt (fun s ↦ L / (L - s) * exp ((-s) / L)) _ s :=
    ((hasDerivAt_const _ L).fun_div ((hasDerivAt_id' _).const_sub L) hne).fun_mul ((hasDerivAt_id' _).fun_neg.div_const L).exp
  rw [hder.deriv]
  field_simp
  ring

/-- Midway between the nuclei, at s = L/2, the tail factor equals 2·exp(−1/2), whatever the internuclear distance L. -/
theorem tail_factor_at_midpoint (L : ℝ) (hL : 0 < L) (hne : L - L / 2 ≠ 0) :
    L / (L - L / 2) * exp ((-(L / 2)) / L) = 2 * exp ((-1) / 2) := by
  field_simp
  ring

/-- With the splitting DL = (4/e)·L·exp(−L) and constant ds, the derivative of the mixing angle arctan(ds/DL)/2 with respect to the internuclear distance L is (1 − 1/L)·ds·DL/(2(DL² + ds²)). -/
theorem mixing_angle_derivative (L ds DL : ℝ) (hL : 0 < L) (hds : 0 < ds) (eDL : DL = 4 / exp 1 * L * exp (-L)) :
    deriv (fun L ↦ arctan (ds / (4 / exp 1 * L * exp (-L))) / 2) L = (1 - 1 / L) * ds * DL / (2 * (DL ^ 2 + ds ^ 2)) := by
  subst eDL
  have hder : HasDerivAt (fun L ↦ arctan (ds / (4 / exp 1 * L * exp (-L))) / 2) _ L :=
    ((hasDerivAt_const _ ds).fun_div (((hasDerivAt_id' _).const_mul (4 / exp 1)).fun_mul (hasDerivAt_id' _).fun_neg.exp) (by positivity)).arctan.div_const 2
  rw [hder.deriv]
  field_simp
  ring

/-- The ground-state energy of H minus that of D, which is half the difference of the reduced masses mb/(mb + 1) and ma/(ma + 1), equals (1/ma − 1/mb)/2 divided by (1 + 1/ma)(1 + 1/mb). -/
theorem hydrogen_deuterium_ground_state_energy_difference (ma mb : ℝ) (hma : 0 < ma) (hmb : 0 < mb) :
    (mb / (mb + 1) - ma / (ma + 1)) / 2 = (1 / ma - 1 / mb) / 2 / ((1 + 1 / ma) * (1 + 1 / mb)) := by
  field_simp
  ring

/-- For a proton of kinetic energy t incident on a deuterium atom at rest, subtracting the centre-of-mass energy ma·t/(ma + mb + 1) leaves t·(mb + 1)/(ma + mb + 1) for the relative motion. -/
theorem relative_kinetic_energy_for_deuterium_at_rest (ma mb t : ℝ) (hma : 0 < ma) (hmb : 0 < mb) (ht : 0 < t) :
    t - 2 * ma * t / (2 * (ma + mb + 1)) = t * (mb + 1) / (ma + mb + 1) := by
  field_simp
  ring

end GeradeUngeradeMixingInHdAnd
